import Mathlib

/-!
# Bethe's effective-range formula for s-wave scattering

A nonrelativistic particle of mass m and wave number k scatters off a real, energy-independent central potential that vanishes beyond radius L; r is the radial distance and d the s-wave phase shift. The reduced wave function u is normalised to equal the free comparison function v = sin(kr+d)/sin d for r ≥ L. With t = k², Bethe's formula reads k·cot d = −1/a + rr·t/2 + O(t²). Here a is the scattering length, finite and nonzero, and rr = 2∫₀ᴸ(v₀²−u₀²)dr is the effective range, formed from the zero-energy functions u₀ and v₀ = 1−r/a. The s-wave cross section is 4π/(t+(k·cot d)²). For a square well of radius L and depth V₀, g = √(2mV₀)/ħ is the interior wave number at zero energy. These relations are taken as given.
-/

open Real

namespace BetheSEffectiveRangeFormulaFor

/-- For k > 0 and d > 0 with sin d ≠ 0, the comparison function sin(kr + d)/sin d has slope k·cot d with respect to r at r = 0. -/
theorem comparison_function_slope_at_origin_eq_k_cot_phase_shift (k d : ℝ) (hk : 0 < k) (hd : 0 < d) (hne : sin d ≠ 0) :
    deriv (fun r ↦ sin (k * r + d) / sin d) 0 = k * cos d / sin d := by
  have hder : HasDerivAt (fun r ↦ sin (k * r + d) / sin d) _ 0 :=
    (((hasDerivAt_id' _).const_mul k).add_const d).sin.div_const (sin d)
  rw [hder.deriv]
  ring

/-- For positive scattering length a and effective range rr, the cross section in the effective-range approximation, 4π/(t + (−1/a + rr·t/2)²), has derivative −4πa³(a − rr) with respect to t = k² at t = 0. -/
theorem effective_range_cross_section_slope_at_threshold (a rr : ℝ) (ha : 0 < a) (hrr : 0 < rr) (hne : 0 + ((-1) / a + rr * 0 / 2) ^ 2 ≠ 0) :
    deriv (fun t ↦ 4 * π / (t + ((-1) / a + rr * t / 2) ^ 2)) 0 = (-4) * π * a ^ 2 * a * (a - rr) := by
  have hder : HasDerivAt (fun t ↦ 4 * π / (t + ((-1) / a + rr * t / 2) ^ 2)) _ 0 :=
    (hasDerivAt_const _ (4 * π)).fun_div ((hasDerivAt_id' _).fun_add (((((hasDerivAt_id' _).const_mul rr).div_const 2).const_add ((-1) / a)).fun_pow 2)) (by positivity)
  rw [hder.deriv]
  grind

/-- For positive L, g and a, take the square-well values L − L²/a + L³/(3a²) for ∫₀ᴸv₀² dr and L(1 − L/a)²/2 + 1/(2ag²) for ∫₀ᴸu₀² dr as given. Twice their difference, the effective range, simplifies to L − L³/(3a²) − 1/(ag²). -/
theorem square_well_effective_range_from_interior_integrals (L g a : ℝ) (hL : 0 < L) (hg : 0 < g) (ha : 0 < a) :
    2 * (L - L ^ 2 / a + L ^ 3 / (3 * a ^ 2) - (L * (1 - L / a) ^ 2 / 2 + 1 / (2 * a * g ^ 2))) = L - L ^ 3 / (3 * a ^ 2) - 1 / (a * g ^ 2) := by
  ring

end BetheSEffectiveRangeFormulaFor
